import Mathlib

/-!
# Stationary Radicals in the Pyrolysis of Deuterated Ethane

C₂D₆ decomposes in a uniform, isothermal gas by a radical chain. Initiation C₂D₆ → 2 CD₃ has the rate constant a1s. Each CD₃ then turns a C₂D₆ into C₂D₅; with CD₃ stationary, this makes C₂D₅ at the rate 2·a1s·w. The other steps and their rate constants are C₂D₅ → C₂D₄ + D (a3), D + C₂D₆ → D₂ + C₂D₅ (a4), D + C₂D₅ → C₂D₆ (a5) and 2 C₂D₅ → C₄D₁₀ (a6). The concentrations, in molecules per volume, are w for C₂D₆, x for C₂D₅ and Xs for D. Rates count reaction events per volume and time, so the last step has the rate a6·x² and removes C₂D₅ at twice that rate.
-/

open Real

namespace StationaryRadicalsInThePyrolysisOf

/-- If the concentration of D atoms is a3·x/(a4·w + a5·x), D atoms form by decomposition of C₂D₅ as fast as they are consumed by C₂D₆ and C₂D₅ together. -/
theorem deuterium_atom_balance (a3 a4 a5 w x Xs : ℝ) (ha3 : 0 < a3) (ha4 : 0 < a4) (ha5 : 0 < a5) (hw : 0 < w)
    (hx : 0 < x) (eXs : Xs = a3 * x / (a4 * w + a5 * x)) :
    a3 * x = a4 * Xs * w + a5 * Xs * x := by
  subst eXs
  field_simp

/-- Let the D atoms have the concentration a3·x/(a4·w + a5·x), and let the initiation constant be such that initiation events are as frequent as termination events of both kinds together. Then the gain of C₂D₅ equals its loss. -/
theorem ethyl_balance_of_initiation_eq_termination (a3 a4 a5 a6 w x Xs a1s : ℝ) (ha3 : 0 < a3) (ha4 : 0 < a4) (ha5 : 0 < a5) (ha6 : 0 < a6)
    (hw : 0 < w) (hx : 0 < x) (eXs : Xs = a3 * x / (a4 * w + a5 * x))
    (ea1s : a1s = (a5 * Xs * x + a6 * x ^ 2) / w) :
    2 * a1s * w + a4 * Xs * w = a3 * x + a5 * Xs * x + 2 * a6 * x ^ 2 := by
  subst ea1s eXs
  field_simp
  ring

end StationaryRadicalsInThePyrolysisOf
